import Mathlib

/-!
# Depolarisation ratio of light scattered by randomly oriented molecules

A gas of uniformly oriented molecules with a real symmetric polarisability α scatters light that travels along X, is polarised along Z and is detected along Y. Intensities from different molecules add, and the whole rotational structure is collected. The depolarisation ratio is ρ = ⟨α_XZ²⟩/⟨α_ZZ²⟩, with ⟨·⟩ the orientational average.

The principal values p1, p2, p3 of α are assumed positive. P2 = p1² + p2² + p3² is the sum of their squares and C2 = p1·p2 + p1·p3 + p2·p3 the sum of their pairwise products. The mean polarisability is a = (p1 + p2 + p3)/3 and the squared anisotropy is γ² = P2 − C2.

The averaging result ρ = (P2 − C2)/(3·P2 + 2·C2) is taken as given. For linear molecules it becomes ρ = (r − 1)²/(3r² + 4r + 8), where r = α∥/α⊥ is the polarisability along the axis divided by that across it.
-/

open Real

namespace DepolarisationRatioOfLightScatteredBy

/-- For positive principal values, the combination 45a² + 4γ² of mean polarisability and anisotropy equals 3(3·P2 + 2·C2), three times the denominator of the depolarisation ratio. -/
theorem depolarisation_denominator_in_principal_values (p1 p2 p3 C2 P2 : ℝ) (hp1 : 0 < p1) (hp2 : 0 < p2) (hp3 : 0 < p3)
    (eC2 : C2 = p1 * p2 + p1 * p3 + p2 * p3) (eP2 : P2 = p1 ^ 2 + p2 ^ 2 + p3 ^ 2) :
    45 * ((p1 + p2 + p3) / 3) ^ 2 + 4 * (P2 - C2) = 3 * (3 * P2 + 2 * C2) := by
  subst eP2 eC2
  ring

/-- For positive principal values, 3/4 minus the depolarisation ratio (P2 − C2)/(3·P2 + 2·C2) equals five times the squared trace of the polarisability divided by 4(3·P2 + 2·C2). -/
theorem three_quarters_minus_depolarisation_ratio (p1 p2 p3 C2 P2 : ℝ) (hp1 : 0 < p1) (hp2 : 0 < p2) (hp3 : 0 < p3)
    (eC2 : C2 = p1 * p2 + p1 * p3 + p2 * p3) (eP2 : P2 = p1 ^ 2 + p2 ^ 2 + p3 ^ 2) :
    3 / 4 - (P2 - C2) / (3 * P2 + 2 * C2) = 5 * (p1 + p2 + p3) ^ 2 / (4 * (3 * P2 + 2 * C2)) := by
  subst eP2 eC2
  field_simp
  ring

/-- For a linear molecule with polarisability ratio r > 0, 1/3 minus the depolarisation ratio (r − 1)²/(3r² + 4r + 8) equals 5(2r + 1)/(3(3r² + 4r + 8)). -/
theorem one_third_minus_depolarisation_ratio_of_linear_molecule (r : ℝ) (hr : 0 < r) :
    1 / 3 - (r - 1) ^ 2 / (3 * r ^ 2 + 4 * r + 8) = 5 * (2 * r + 1) / (3 * (3 * r ^ 2 + 4 * r + 8)) := by
  field_simp
  ring

end DepolarisationRatioOfLightScatteredBy
